import Mathlib

/-!
# Slope of ln(J/V²) against 1/V for tunnelling through an oxide with trapped charge

An oxide of thickness t carries a voltage V and holds a fixed sheet of trapped electrons, of sheet density N, at distance y from the anode. By Gauss's law the cathode field is F = (V − a)/t, where a = qNy/(εᵣε₀) is the voltage offset, q the elementary charge and εᵣε₀ the oxide permittivity. The tunnelling current density through a triangular barrier of height φ is taken as J = A·F²·exp(−b/F), with A constant, b = 4√(2m)·φ^(3/2)/(3ħq) and m the tunnelling mass. The variable x = 1/V is the inverse voltage, and r = 1/(1 − a·x) = V/(V − a). For V > a, the exponent is −b/F = −b·t·x/(1 − a·x), and ln(J/V²) = ln(A/t²) + 2·ln(1 − a·x) − b·t·x/(1 − a·x). Derivatives are taken with respect to x, with a, b and t fixed.
-/

open Real

namespace SlopeOfLnJVAgainst

/-- For positive x and a with 1 − a·x ≠ 0, the factor x·r = x/(1 − a·x) in the tunnelling exponent has derivative r² = 1/(1 − a·x)² with respect to the inverse voltage x. -/
theorem deriv_inverse_voltage_times_r_eq_r_squared (x a : ℝ) (hx : 0 < x) (ha : 0 < a) (hne : 1 - a * x ≠ 0) (hne1 : (1 - a * x) ^ 2 ≠ 0) :
    deriv (fun x ↦ x / (1 - a * x)) x = 1 / (1 - a * x) ^ 2 := by
  have hder : HasDerivAt (fun x ↦ x / (1 - a * x)) _ x :=
    (hasDerivAt_id' _).fun_div (((hasDerivAt_id' _).const_mul a).const_sub 1) hne
  rw [hder.deriv]
  ring

/-- For positive x, a, b and t with 1 − a·x ≠ 0, the expression 2·ln(1 − a·x) − b·t·x/(1 − a·x), which is the voltage-dependent part of ln(J/V²) in the model, has slope −(b·t·r² + 2·a·r) against x, where r = 1/(1 − a·x). -/
theorem tunnelling_plot_slope_with_trapped_charge (x a b t : ℝ) (hx : 0 < x) (ha : 0 < a) (hb : 0 < b) (ht : 0 < t) (hne : 1 - a * x ≠ 0)
    (hne1 : (1 - a * x) ^ 2 ≠ 0) :
    deriv (fun x ↦ 2 * log (1 - a * x) - b * t * x / (1 - a * x)) x = -(b * t / (1 - a * x) ^ 2 + 2 * a / (1 - a * x)) := by
  have hder : HasDerivAt (fun x ↦ 2 * log (1 - a * x) - b * t * x / (1 - a * x)) _ x :=
    (((((hasDerivAt_id' _).const_mul a).const_sub 1).log hne).const_mul 2).fun_sub (((hasDerivAt_id' _).const_mul (b * t)).fun_div (((hasDerivAt_id' _).const_mul a).const_sub 1) hne)
  rw [hder.deriv]
  ring

end SlopeOfLnJVAgainst
